import Mathlib

/-!
# Shrinking-core lithiation of a Li₄Ti₅O₁₂ sphere

A sphere of Li₄Ti₅O₁₂ with radius R takes up lithium. A lithium-rich shell grows around a shrinking lithium-poor core of uniform concentration. Diffusion in the shell is quasi-steady with constant diffusivity D, the concentrations at the interface are fixed, and volume change is neglected. In the theorems, y is the core radius divided by R. With the surface concentration held constant, the time to reach y, divided by the time for full conversion, is 1 − 3y² + 2y³.

Under a constant inward flux j per area, the plateau ends when the surface concentration exceeds the shell's interface value by Δc_max. Then k = D Δc_max/(jR), and the core radius divided by R is 1/(1 + k). The concentration jump from core to shell at the interface is ρ, and ε = Δc_max/ρ.
-/

open Real

namespace ShrinkingCoreLithiationOfALi

/-- The fraction of the full conversion time needed to reach the relative core radius y, 1 − 3y² + 2y³, equals (1 − y)²(1 + 2y). -/
theorem conversion_time_factorization (y : ℝ) (hy : 0 < y) :
    (1 - y) ^ 2 * (1 + 2 * y) = 1 - 3 * y ^ 2 + 2 * y ^ 3 := by
  ring

/-- The fraction of the full conversion time at relative core radius 1 − y is one minus the fraction at relative core radius y. -/
theorem conversion_time_point_symmetry (y : ℝ) (hy : 0 < y) :
    1 - 3 * (1 - y) ^ 2 + 2 * (1 - y) ^ 3 = 1 - (1 - 3 * y ^ 2 + 2 * y ^ 3) := by
  ring

/-- At a relative core radius of 1/(1 + k), the share of the incoming flux that goes into storing excess lithium in the shell, divided by ε, equals (1 + k)((1 + k)³ − 1)/(3k). -/
theorem storage_share_over_epsilon_at_plateau_end (k : ℝ) (hk : 0 < k) :
    (1 - (1 / (1 + k)) ^ 3) / (3 * (1 / (1 + k)) ^ 4) / k = (1 + k) * ((1 + k) ^ 3 - 1) / (3 * k) := by
  field_simp

end ShrinkingCoreLithiationOfALi
